import Mathlib

/-!
# Reflection relations for multifractal exponents when the mean density of states scales

At a critical point of a disordered electron system of size L, the local density of states ρ, in units of its bare value, has moments ⟨ρ^q⟩ ∼ L^(−x_q). The normalised density r = ρ/⟨ρ⟩ has moments ⟨r^q⟩ ∼ L^(−Δ_q), so Δ_q = x_q − q·x_1. The exponents x_q are taken to be symmetric under q → qs − q, where q is the moment order and qs is the sum of the two orders that the reflection exchanges.

In the first theorem, xq is x_q, assumed to be A·q(qs − q) + B·(q(qs − q))² with real coefficients A and B; X1 is its value at q = 1, and Dq is Δ_q. The other theorems use a log-normal model of ρ with qs = 3 and x_q = x1·q(3 − q)/2. There x1 is the exponent x_1 of the mean density, and DL is Δ_q.
-/

open Real

namespace ReflectionRelationsForMultifractalExponentsWhen

/-- For the assumed form of x_q with coefficients A and B, Δ_q equals its value at the reflected order qs − q plus the correction (qs − 2q)·X1. -/
theorem reflection_with_mean_density_correction (q qs A B X1 xq Dq : ℝ) (eX1 : X1 = A * 1 * (qs - 1) + B * (1 * (qs - 1)) ^ 2)
    (exq : xq = A * q * (qs - q) + B * (q * (qs - q)) ^ 2) (eDq : Dq = xq - q * X1) :
    Dq = A * (qs - q) * (qs - (qs - q)) + B * ((qs - q) * (qs - (qs - q))) ^ 2 - (qs - q) * (A * 1 * (qs - 1) + B * (1 * (qs - 1)) ^ 2) + (qs - 2 * q) * X1 := by
  subst eDq exq eX1
  ring

/-- In the log-normal model, the anomalous exponent of the normalised density is Δ_q = x1·q(1 − q)/2. -/
theorem log_normal_anomalous_exponent (q x1 DL : ℝ) (eDL : DL = x1 * q * (3 - q) / 2 - q * x1) :
    DL = x1 * q * (1 - q) / 2 := by
  subst eDL
  ring

/-- In the log-normal model, Δ_q equals Δ_(3−q) plus the correction (3 − 2q)·x1. -/
theorem log_normal_reflection_about_three_halves (q x1 DL : ℝ) (eDL : DL = x1 * q * (3 - q) / 2 - q * x1) :
    DL = x1 * (3 - q) * (3 - (3 - q)) / 2 - (3 - q) * x1 + (3 - 2 * q) * x1 := by
  subst eDL
  ring

/-- In the log-normal model, Δ_q equals Δ_(1−q), with no correction term. -/
theorem log_normal_reflection_about_one_half (q x1 DL : ℝ) (eDL : DL = x1 * q * (3 - q) / 2 - q * x1) :
    DL = x1 * (1 - q) * (3 - (1 - q)) / 2 - (1 - q) * x1 := by
  subst eDL
  ring

end ReflectionRelationsForMultifractalExponentsWhen
